import Mathlib

/-!
# Edge energies and the triangle-to-hexagon transition of WS₂ islands

A single-layer WS₂ island is a hexagon with 120° angles whose edges alternate between type A (length x) and type B (length y), with free energies per length a and b. Its edge free energy is E = 3(ax+by), its area S = √3(x²+4xy+y²)/4. The equilibrium shape minimises E²/S = 12√3·F(t), where t = y/x and F(t) = (a+bt)²/(1+4t+t²); t = 0 is the triangle bounded by A edges. In equilibrium with the vapour, a/b = (x+2y)/(2x+y).

At fixed temperature, growth driving force and edge terminations, both lengths are linear in the sulfur potential. The B-edge lengths measured at potentials −w, 0, w are x1, x2, x3. Their least-squares line reaches zero at the potential us, where the hexagon becomes a triangle. For independent, equal length errors, a result's first-order variance is the length variance times the sum of its squared partial derivatives.
-/

open Real

namespace EdgeEnergiesAndTheTriangleTo

/-- For positive edge energies and a positive length ratio t, the shape function F has the derivative 2(a+bt)[(2b−a)t − (2a−b)]/(1+4t+t²)². -/
theorem shape_function_derivative (a b t : ℝ) (ha : 0 < a) (hb : 0 < b) (ht : 0 < t) :
    deriv (fun t ↦ (a + b * t) ^ 2 / (1 + 4 * t + t ^ 2)) t = 2 * (a + b * t) * ((2 * b - a) * t - (2 * a - b)) / (1 + 4 * t + t ^ 2) ^ 2 := by
  have hder : HasDerivAt (fun t ↦ (a + b * t) ^ 2 / (1 + 4 * t + t ^ 2)) _ t :=
    ((((hasDerivAt_id' _).const_mul b).const_add a).fun_pow 2).fun_div ((((hasDerivAt_id' _).const_mul 4).const_add 1).fun_add ((hasDerivAt_id' _).fun_pow 2)) (by positivity)
  rw [hder.deriv]
  ring

/-- The value of E²/S for the triangle bounded by A edges, 12√3·a², minus its value at t = (2a−b)/(2b−a) equals 4√3(2a−b)², provided the denominators are nonzero. -/
theorem triangle_minus_hexagon_energy_squared_per_area (a b : ℝ) (ha : 0 < a) (hb : 0 < b)
    (hne : 1 + 4 * ((2 * a - b) / (2 * b - a)) + ((2 * a - b) / (2 * b - a)) ^ 2 ≠ 0)
    (hne1 : 2 * b - a ≠ 0) :
    12 * √3 * a ^ 2 - 12 * √3 * (a + b * ((2 * a - b) / (2 * b - a))) ^ 2 / (1 + 4 * ((2 * a - b) / (2 * b - a)) + ((2 * a - b) / (2 * b - a)) ^ 2) = 4 * √3 * (2 * a - b) ^ 2 := by
  grind

/-- The squared partial derivatives of the edge energy ratio (x+2y)/(2x+y) with respect to the two edge lengths add up to 9(x²+y²)/(2x+y)⁴. -/
theorem edge_energy_ratio_sum_of_squared_partials (x y : ℝ) (hx : 0 < x) (hy : 0 < y) :
    (deriv (fun x ↦ (x + 2 * y) / (2 * x + y)) x) ^ 2 + (deriv (fun y ↦ (x + 2 * y) / (2 * x + y)) y) ^ 2 = 9 * (x ^ 2 + y ^ 2) / (2 * x + y) ^ 4 := by
  have hder1 : HasDerivAt (fun x ↦ (x + 2 * y) / (2 * x + y)) _ x :=
    ((hasDerivAt_id' _).add_const (2 * y)).fun_div (((hasDerivAt_id' _).const_mul 2).add_const y) (by positivity)
  have hder2 : HasDerivAt (fun y ↦ (x + 2 * y) / (2 * x + y)) _ y :=
    (((hasDerivAt_id' _).const_mul 2).const_add x).fun_div ((hasDerivAt_id' _).const_add (2 * x)) (by positivity)
  rw [hder1.deriv, hder2.deriv]
  field_simp
  ring

/-- Let the transition potential us be minus the mean B-edge length (x1+x2+x3)/3 divided by the nonzero slope (x3−x1)/(2w). Its squared partial derivatives with respect to the three measured lengths add up to (2w/(x3−x1))²·(1/3 + us²/(2w²)). -/
theorem transition_potential_sum_of_squared_partials (w x1 x2 x3 us : ℝ) (hw : 0 < w) (hx1 : 0 < x1) (hx2 : 0 < x2) (hx3 : 0 < x3)
    (hne : (x3 - x1) / (2 * w) ≠ 0) (hne1 : x3 - x1 ≠ 0)
    (eus : us = (-((x1 + x2 + x3) / 3)) / ((x3 - x1) / (2 * w))) :
    (deriv (fun x1 ↦ (-((x1 + x2 + x3) / 3)) / ((x3 - x1) / (2 * w))) x1) ^ 2 + (deriv (fun x2 ↦ (-((x1 + x2 + x3) / 3)) / ((x3 - x1) / (2 * w))) x2) ^ 2 + (deriv (fun x3 ↦ (-((x1 + x2 + x3) / 3)) / ((x3 - x1) / (2 * w))) x3) ^ 2 = (2 * w / (x3 - x1)) ^ 2 * (1 / 3 + us ^ 2 / (2 * w ^ 2)) := by
  subst eus
  have hder1 : HasDerivAt (fun x1 ↦ (-((x1 + x2 + x3) / 3)) / ((x3 - x1) / (2 * w))) _ x1 :=
    ((((hasDerivAt_id' _).add_const x2).add_const x3).div_const 3).fun_neg.fun_div (((hasDerivAt_id' _).const_sub x3).div_const (2 * w)) hne
  have hder2 : HasDerivAt (fun x2 ↦ (-((x1 + x2 + x3) / 3)) / ((x3 - x1) / (2 * w))) _ x2 :=
    ((((hasDerivAt_id' _).const_add x1).add_const x3).div_const 3).fun_neg.div_const ((x3 - x1) / (2 * w))
  have hder3 : HasDerivAt (fun x3 ↦ (-((x1 + x2 + x3) / 3)) / ((x3 - x1) / (2 * w))) _ x3 :=
    (((hasDerivAt_id' _).const_add (x1 + x2)).div_const 3).fun_neg.fun_div (((hasDerivAt_id' _).sub_const x1).div_const (2 * w)) hne
  rw [hder1.deriv, hder2.deriv, hder3.deriv]
  field_simp
  ring

end EdgeEnergiesAndTheTriangleTo
